import Mathlib

/-!
# Critical size and nucleation barrier of a Mg-rich pyramidal inversion domain

A hexagonal pyramidal inversion domain with base-edge length a forms in a Mg-doped nitride at fixed temperature and chemical potentials, without volume energy. Its base, of area (3√3/2)·a², holds ss excess Mg atoms per unit area. The work of formation is Ws = 6·ee·a − (3√3/2)·Gs·a², where ee is the combined energy of base and sloping edges per unit base-edge length. The net gain per base area is Gs = ss·dm − Gams, with dm the Mg chemical potential relative to a reference and Gams the cost of base and facets per base area. For Gs > 0, Ws peaks at the critical length acs, with nucleation barrier Wcs. Dissolved Mg, of concentration N, is ideally dilute, so Gs = ss·kts·y. Here kts is the thermal energy k_BT and y = ln(N/N_th), with N_th the threshold concentration.
-/

open Real

namespace CriticalSizeAndNucleationBarrierOf

/-- At the critical edge length acs = 2·ee/(√3·Gs), the edge term 6·ee·acs of the work of formation equals 4√3·ee²/Gs. -/
theorem edge_term_at_critical_size (ee Gs acs : ℝ) (hee : 0 < ee) (hGs : 0 < Gs) (eacs : acs = 2 * ee / (√3 * Gs)) :
    6 * ee * acs = 4 * √3 * ee ^ 2 / Gs := by
  subst eacs
  field_simp
  rw [Real.sq_sqrt (by positivity)]
  ring

/-- At the critical edge length, the work of formation equals the nucleation barrier Wcs = 2√3·ee²/Gs. -/
theorem work_at_critical_size_eq_barrier (ee Gs Wcs acs : ℝ) (hee : 0 < ee) (hGs : 0 < Gs) (eWcs : Wcs = 2 * √3 * ee ^ 2 / Gs)
    (eacs : acs = 2 * ee / (√3 * Gs)) :
    6 * ee * acs - 3 * √3 * Gs * acs ^ 2 / 2 = Wcs := by
  subst eacs eWcs
  field_simp
  rw [Real.sq_sqrt (by positivity)]
  ring

/-- For positive net gain Gs, the work of formation at edge length a equals the barrier Wcs times 2·(a/acs) − (a/acs)². -/
theorem work_in_terms_of_barrier_and_reduced_size (a ee Gs Wcs Ws acs : ℝ) (ha : 0 < a) (hee : 0 < ee) (hGs : 0 < Gs)
    (eWcs : Wcs = 2 * √3 * ee ^ 2 / Gs) (eWs : Ws = 6 * ee * a - 3 * √3 * Gs * a ^ 2 / 2)
    (eacs : acs = 2 * ee / (√3 * Gs)) :
    Ws = Wcs * (2 * a / acs - (a / acs) ^ 2) := by
  subst eacs eWs eWcs
  field_simp
  rw [Real.sq_sqrt (by positivity)]
  ring

/-- The number of excess Mg atoms on the base of the critical domain, ss times the base area, equals 2√3·ss·ee²/Gs². -/
theorem mg_atoms_on_critical_base (ee Gs ss acs : ℝ) (hee : 0 < ee) (hGs : 0 < Gs) (hss : 0 < ss)
    (eacs : acs = 2 * ee / (√3 * Gs)) :
    ss * (3 * √3 * acs ^ 2 / 2) = 2 * √3 * ss * ee ^ 2 / Gs ^ 2 := by
  subst eacs
  grind

/-- Where the net gain ss·dm − Gams is nonzero, the barrier expression 2√3·ee²/(ss·dm − Gams) has the derivative −2√3·ss·ee²/(ss·dm − Gams)² with respect to dm. For positive gain, this is minus the number of excess Mg atoms on the critical base. -/
theorem deriv_barrier_wrt_chemical_potential (ee ss dm Gams : ℝ) (hee : 0 < ee) (hss : 0 < ss) (hdm : 0 < dm) (hGams : 0 < Gams)
    (hne : ss * dm - Gams ≠ 0) (hne1 : (ss * dm - Gams) ^ 2 ≠ 0) :
    deriv (fun dm ↦ 2 * √3 * ee ^ 2 / (ss * dm - Gams)) dm = (-2) * √3 * ss * ee ^ 2 / (ss * dm - Gams) ^ 2 := by
  have hder : HasDerivAt (fun dm ↦ 2 * √3 * ee ^ 2 / (ss * dm - Gams)) _ dm :=
    (hasDerivAt_const _ (2 * √3 * ee ^ 2)).fun_div (((hasDerivAt_id' _).const_mul ss).sub_const Gams) hne
  rw [hder.deriv]
  ring

/-- Above the threshold (y > 0), the logarithm −Wcs/kts of the critical domain's Boltzmann factor, with Wcs = 2√3·ee²/(ss·kts·y), has the derivative 2√3·ss·ee²/(ss·kts·y)² with respect to y = ln(N/N_th). This is the number of excess Mg atoms on the critical base. -/
theorem deriv_log_boltzmann_factor_wrt_log_concentration (ee ss y kts : ℝ) (hee : 0 < ee) (hss : 0 < ss) (hy : 0 < y) (hkts : 0 < kts) :
    deriv (fun y ↦ (-2) * √3 * ee ^ 2 / (ss * kts * y) / kts) y = 2 * √3 * ss * ee ^ 2 / (ss * kts * y) ^ 2 := by
  have hder : HasDerivAt (fun y ↦ (-2) * √3 * ee ^ 2 / (ss * kts * y) / kts) _ y :=
    ((hasDerivAt_const _ ((-2) * √3 * ee ^ 2)).fun_div ((hasDerivAt_id' _).const_mul (ss * kts)) (by positivity)).div_const kts
  rw [hder.deriv]
  field_simp
  ring

end CriticalSizeAndNucleationBarrierOf
